import Mathlib

/-!
# Co-reactant dose for a surface ligand exchange in closed pulses and in flow

A gas A removes ligands L from equivalent, independent surface sites by L(s) + A(g) ⇌ X(s) + P(g). The gas is ideal, well mixed and in equilibrium with the surface at constant temperature. A dose counts molecules supplied per site, in closed pulses of pure A or in continuous flow. In flow, gas storage is neglected, so the ligand fraction falls per unit dose by the product fraction of the gas minus that of the feed.

Ks is the equilibrium constant, th the fraction of sites carrying L, and ff its target value. yeq is the equilibrium product fraction, the share of P among A and P. Dfl is the flow dose of pure A that lowers the ligand fraction from 1 to ff. zz is the product fraction of the feed, and Bs = Ks + zz·(1 − Ks).
-/

open Real

namespace CoReactantDoseForASurface

/-- The product fraction yeq = Ks·th/(1 − th + Ks·th) satisfies the law of mass action of the exchange, (1 − th)·yeq/(th·(1 − yeq)) = Ks. -/
theorem equilibrium_product_fraction_satisfies_mass_action (Ks th yeq : ℝ) (hKs : 0 < Ks) (hth : 0 < th) (hne : 1 - th + Ks * th ≠ 0)
    (hne1 : th * (1 - yeq) ≠ 0) (eyeq : yeq = Ks * th / (1 - th + Ks * th)) :
    (1 - th) * yeq / (th * (1 - yeq)) = Ks := by
  subst eyeq
  grind

/-- The reciprocal of the equilibrium product fraction is 1/(Ks·th) + 1 − 1/Ks. -/
theorem reciprocal_equilibrium_product_fraction (Ks th yeq : ℝ) (hKs : 0 < Ks) (hth : 0 < th) (hne : 1 - th + Ks * th ≠ 0)
    (hne1 : yeq ≠ 0) (eyeq : yeq = Ks * th / (1 - th + Ks * th)) :
    1 / yeq = 1 / (Ks * th) + 1 - 1 / Ks := by
  subst eyeq
  field_simp
  ring

/-- The derivative of the equilibrium product fraction with respect to the ligand fraction th is Ks/(1 − th + Ks·th)². -/
theorem deriv_equilibrium_product_fraction (Ks th : ℝ) (hKs : 0 < Ks) (hth : 0 < th) (hne : 1 - th + Ks * th ≠ 0)
    (hne1 : (1 - th + Ks * th) ^ 2 ≠ 0) :
    deriv (fun th ↦ Ks * th / (1 - th + Ks * th)) th = Ks / (1 - th + Ks * th) ^ 2 := by
  have hder : HasDerivAt (fun th ↦ Ks * th / (1 - th + Ks * th)) _ th :=
    ((hasDerivAt_id' _).const_mul Ks).fun_div (((hasDerivAt_id' _).const_sub 1).fun_add ((hasDerivAt_id' _).const_mul Ks)) hne
  rw [hder.deriv]
  ring

/-- The dose of a closed pulse that takes the ligand fraction from th to ff, given by th − ff divided by the equilibrium product fraction at ff, equals (th/ff − 1)/Ks + (1 − 1/Ks)·(th − ff). -/
theorem closed_pulse_dose_between_ligand_fractions (Ks th ff : ℝ) (hKs : 0 < Ks) (hth : 0 < th) (hff : 0 < ff)
    (hne : Ks * ff / (1 - ff + Ks * ff) ≠ 0) (hne1 : 1 - ff + Ks * ff ≠ 0) :
    (th - ff) / (Ks * ff / (1 - ff + Ks * ff)) = (th / ff - 1) / Ks + (1 - 1 / Ks) * (th - ff) := by
  field_simp
  ring

/-- The dose of a single closed pulse that takes the ligand fraction from 1 to ff, given by 1 − ff divided by the equilibrium product fraction at ff, equals 1 − ff + (1 − ff)²/(Ks·ff). -/
theorem single_pulse_dose_from_full_coverage (Ks ff : ℝ) (hKs : 0 < Ks) (hff : 0 < ff) (hne : Ks * ff / (1 - ff + Ks * ff) ≠ 0)
    (hne1 : 1 - ff + Ks * ff ≠ 0) :
    (1 - ff) / (Ks * ff / (1 - ff + Ks * ff)) = 1 - ff + (1 - ff) ^ 2 / (Ks * ff) := by
  field_simp
  ring

/-- The derivative of the flow dose ln(1/ff)/Ks + (1 − 1/Ks)·(1 − ff) with respect to the target ff is minus the reciprocal of the equilibrium product fraction at ff. -/
theorem deriv_flow_dose_eq_neg_reciprocal_product_fraction (Ks ff : ℝ) (hKs : 0 < Ks) (hff : 0 < ff) (hne : Ks * ff / (1 - ff + Ks * ff) ≠ 0)
    (hne1 : 1 - ff + Ks * ff ≠ 0) :
    deriv (fun ff ↦ log (1 / ff) / Ks + (1 - 1 / Ks) * (1 - ff)) ff = (-1) / (Ks * ff / (1 - ff + Ks * ff)) := by
  have hder : HasDerivAt (fun ff ↦ log (1 / ff) / Ks + (1 - 1 / Ks) * (1 - ff)) _ ff :=
    ((((hasDerivAt_const _ 1).fun_div (hasDerivAt_id' _) (by positivity)).log (by positivity)).div_const Ks).fun_add (((hasDerivAt_id' _).const_sub 1).const_mul (1 - 1 / Ks))
  rw [hder.deriv]
  field_simp
  ring

/-- The expression for the flow dose is zero when the target equals the initial ligand fraction 1. -/
theorem flow_dose_vanishes_at_full_coverage (Ks : ℝ) (hKs : 0 < Ks) :
    log (1 / 1) / Ks + (1 - 1 / Ks) * (1 - 1) = 0 := by
  norm_num

/-- The flow dose is the sum of the reacted part 1 − ff and the unreacted part (ln(1/ff) − (1 − ff))/Ks. -/
theorem flow_dose_eq_reacted_plus_unreacted (Ks ff Dfl : ℝ) (hKs : 0 < Ks) (hff : 0 < ff)
    (eDfl : Dfl = log (1 / ff) / Ks + (1 - 1 / Ks) * (1 - ff)) :
    Dfl = 1 - ff + (log (1 / ff) - (1 - ff)) / Ks := by
  subst eDfl
  ring

/-- At the ligand fraction zz/Bs, the equilibrium product fraction equals the product fraction zz of the feed. -/
theorem product_fraction_equals_feed_at_limiting_ligand_fraction (Ks zz Bs : ℝ) (hKs : 0 < Ks) (hzz : 0 < zz) (hne : 1 - zz / Bs + Ks * (zz / Bs) ≠ 0)
    (hne1 : Bs ≠ 0) (eBs : Bs = Ks + zz * (1 - Ks)) :
    Ks * (zz / Bs) / (1 - zz / Bs + Ks * (zz / Bs)) = zz := by
  subst eBs
  grind

/-- The reciprocal of yeq − zz, the difference between the equilibrium product fraction and that of the feed, equals Ks/(Bs²·(th − zz/Bs)) − (1 − Ks)/Bs wherever the denominators are nonzero. -/
theorem reciprocal_excess_product_fraction_partial_fractions (Ks th zz Bs yeq : ℝ) (hKs : 0 < Ks) (hth : 0 < th) (hzz : 0 < zz)
    (hne : 1 - th + Ks * th ≠ 0) (hne1 : yeq - zz ≠ 0) (hne2 : Bs ^ 2 * (th - zz / Bs) ≠ 0)
    (hne3 : Bs ≠ 0) (eBs : Bs = Ks + zz * (1 - Ks))
    (eyeq : yeq = Ks * th / (1 - th + Ks * th)) :
    1 / (yeq - zz) = Ks / (Bs ^ 2 * (th - zz / Bs)) - (1 - Ks) / Bs := by
  subst eyeq eBs
  grind

end CoReactantDoseForASurface
